import Mathlib

/-!
# Radial stresses around a misfitting cylindrical or spherical core

A core, either a long cylinder or a sphere, sits coherently in an infinitely extended shell material. Both are linear, isotropic solids with the same Lamé constants lam and mu; nus is Poisson's ratio, and kap stands for (3·lam + 2·mu)/(lam + 2·mu). The misfit d = (a_shell − a_core)/a_core, formed with the stress-free lattice constants, is positive and small. The core has radius ra, and r is the distance from the cylinder's axis or the sphere's centre. Displacements and total strains are measured from the stress-free shell lattice, so the elastic strain in the core is the total strain plus d along each axis. For the cylinder, the total axial strain is zero. Outside the core the displacement is radial and has no dilatation, so the radial stress there is 2·mu times its derivative with respect to r.
-/

open Real

namespace RadialStressesAroundAMisfittingCylindrical

/-- The elastic factor kap, defined by the Lamé constants, equals (1 + ν)/(1 − ν), where ν is Poisson's ratio nus. -/
theorem kap_eq_in_terms_of_poisson_ratio (lam mu kap nus : ℝ) (hlam : 0 < lam) (hmu : 0 < mu) (hne : 1 - nus ≠ 0)
    (ekap : kap = (3 * lam + 2 * mu) / (lam + 2 * mu)) (enus : nus = lam / (2 * (lam + mu))) :
    kap = (1 + nus) / (1 - nus) := by
  subst enus ekap
  grind

/-- In a cylindrical core with total transverse strain −kap·d/2 and no total axial strain, the radial stress is mu·kap·d. -/
theorem radial_stress_inside_cylindrical_core (lam mu d kap : ℝ) (hlam : 0 < lam) (hmu : 0 < mu) (hd : 0 < d)
    (ekap : kap = (3 * lam + 2 * mu) / (lam + 2 * mu)) :
    2 * (lam + mu) * ((-kap) * d / 2) + (3 * lam + 2 * mu) * d = mu * kap * d := by
  subst ekap
  field_simp
  ring

/-- Outside a cylindrical core, the radial displacement −kap·d·ra²/(2r) gives the radial stress mu·kap·d·ra²/r². -/
theorem radial_stress_outside_cylindrical_core (lam mu d r ra kap : ℝ) (hlam : 0 < lam) (hmu : 0 < mu) (hd : 0 < d) (hr : 0 < r)
    (hra : 0 < ra) (ekap : kap = (3 * lam + 2 * mu) / (lam + 2 * mu)) :
    2 * mu * deriv (fun r ↦ (-((3 * lam + 2 * mu) / (lam + 2 * mu))) * d * ra ^ 2 / (2 * r)) r = mu * kap * d * ra ^ 2 / r ^ 2 := by
  subst ekap
  have hder : HasDerivAt (fun r ↦ (-((3 * lam + 2 * mu) / (lam + 2 * mu))) * d * ra ^ 2 / (2 * r)) _ r :=
    (hasDerivAt_const _ ((-((3 * lam + 2 * mu) / (lam + 2 * mu))) * d * ra ^ 2)).fun_div ((hasDerivAt_id' _).const_mul 2) (by positivity)
  rw [hder.deriv]
  ring

/-- Outside a spherical core, the radial displacement −kap·d·ra³/(3r²) gives the radial stress 4·mu·kap·d·ra³/(3r³). -/
theorem radial_stress_outside_spherical_core (lam mu d r ra kap : ℝ) (hlam : 0 < lam) (hmu : 0 < mu) (hd : 0 < d) (hr : 0 < r)
    (hra : 0 < ra) (ekap : kap = (3 * lam + 2 * mu) / (lam + 2 * mu)) :
    2 * mu * deriv (fun r ↦ (-((3 * lam + 2 * mu) / (lam + 2 * mu))) * d * ra ^ 3 / (3 * r ^ 2)) r = 4 * mu * kap * d * ra ^ 3 / (3 * r ^ 3) := by
  subst ekap
  have hder : HasDerivAt (fun r ↦ (-((3 * lam + 2 * mu) / (lam + 2 * mu))) * d * ra ^ 3 / (3 * r ^ 2)) _ r :=
    (hasDerivAt_const _ ((-((3 * lam + 2 * mu) / (lam + 2 * mu))) * d * ra ^ 3)).fun_div (((hasDerivAt_id' _).fun_pow 2).const_mul 3) (by positivity)
  rw [hder.deriv]
  field_simp
  ring

end RadialStressesAroundAMisfittingCylindrical
